import Mathlib

/-!
# Hydrogen uptake in an acceptor-doped semiconductor layer

A semiconductor layer with singly charged acceptors takes up hydrogen as H⁺ from a gas containing H₂, in equilibrium at fixed temperature. The layer is neutral, the dissolved ions are dilute, holes obey Boltzmann statistics, and the electron density is neglected in the charge balance. The density of H⁺ is then proportional to the hole density. The ratio of the two is a·√P in the first theorem, where P is the partial pressure of H₂ and a is a positive constant, and hy in the second. The first theorem concerns isolated ions only. In the second, some ions form neutral pairs with acceptors, also in equilibrium: x is the hole density, and b is the mass-action constant, that is, the pair density divided by the product of the densities of H⁺ and ionized acceptors.
-/

open Real

namespace HydrogenUptakeInAnAcceptorDoped

/-- If the ratio of hydrogen to acceptors is a√P/(1 + a√P), the derivative of its logarithm with respect to ln P is 1/(2(1 + a√P)). -/
theorem log_pressure_slope_of_hydrogen_fraction (P a : ℝ) (hP : 0 < P) (ha : 0 < a) :
    P * deriv (fun P ↦ log (a * √P / (1 + a * √P))) P = 1 / (2 * (1 + a * √P)) := by
  have hder : HasDerivAt (fun P ↦ log (a * √P / (1 + a * √P))) _ P :=
    ((((hasDerivAt_id' _).sqrt (by positivity)).const_mul a).fun_div ((((hasDerivAt_id' _).sqrt (by positivity)).const_mul a).const_add 1) (by positivity)).log (by positivity)
  rw [hder.deriv]
  field_simp
  rw [Real.sq_sqrt (by positivity)]
  ring

/-- The total hydrogen density, free ions plus pairs, divided by the total acceptor density (1 + hy)·x·(1 + b·hy·x) equals 1 − 1/((1 + hy)(1 + b·hy·x)). -/
theorem total_hydrogen_fraction_with_acceptor_pairing (hy b x : ℝ) (hhy : 0 < hy) (hb : 0 < b) (hx : 0 < x) :
    (hy * x + b * hy * (1 + hy) * x ^ 2) / ((1 + hy) * x * (1 + b * hy * x)) = 1 - 1 / ((1 + hy) * (1 + b * hy * x)) := by
  field_simp
  ring

end HydrogenUptakeInAnAcceptorDoped
